import Mathlib

/-!
# Oxygen-atom flux at the surface and at the carbon-loss front of a low-k film

Oxygen atoms from a CO₂ plasma diffuse into a porous low-k film and remove its methyl groups. The coordinate z is the depth below the surface, and x is the depth of the methyl-free layer. The atom density n is held at n0 at z = 0 and vanishes at the sharp front z = x, where atoms react instantly with methyl. The flux per film area is −D·dn/dz, with D the effective diffusion coefficient. Within the layer, atoms recombine at the rate D·n/L² per film volume, which defines the recombination length L. The profile is quasi-steady, D·d²n/dz² = D·n/L², and with these boundary values it is n(z) = n0·sinh((x − z)/L)/sinh(x/L); the theorems take this profile as given. Js is the flux entering at the surface and Jf is the flux reaching the front. The quantities x, L, D and n0 are positive.
-/

open Real

namespace OxygenAtomFluxAtTheSurface

/-- For the given density profile, the atom flux −D·dn/dz at the surface z = 0 equals Js = D·n0/(L·tanh(x/L)). -/
theorem flux_at_surface (x L D n0 Js : ℝ) (hx : 0 < x) (hL : 0 < L) (hD : 0 < D) (hn0 : 0 < n0)
    (eJs : Js = D * n0 / (L * tanh (x / L))) :
    (-D) * deriv (fun z ↦ n0 * sinh ((x - z) / L) / sinh (x / L)) 0 = Js := by
  subst eJs
  have hder : HasDerivAt (fun z ↦ n0 * sinh ((x - z) / L) / sinh (x / L)) _ 0 :=
    ((((hasDerivAt_id' _).const_sub x).div_const L).sinh.const_mul n0).div_const (sinh (x / L))
  rw [hder.deriv]
  simp only [Real.sinh_eq, Real.cosh_eq, Real.tanh_eq_sinh_div_cosh]
  field_simp
  ring

/-- For the given density profile, the atom flux −D·dn/dz at the front z = x equals Jf = D·n0/(L·sinh(x/L)). -/
theorem flux_at_front (x L D n0 Jf : ℝ) (hx : 0 < x) (hL : 0 < L) (hD : 0 < D) (hn0 : 0 < n0)
    (eJf : Jf = D * n0 / (L * sinh (x / L))) :
    (-D) * deriv (fun z ↦ n0 * sinh ((x - z) / L) / sinh (x / L)) x = Jf := by
  subst eJf
  have hder : HasDerivAt (fun z ↦ n0 * sinh ((x - z) / L) / sinh (x / L)) _ x :=
    ((((hasDerivAt_id' _).const_sub x).div_const L).sinh.const_mul n0).div_const (sinh (x / L))
  rw [hder.deriv]
  simp
  ring

/-- The ratio of the surface flux Js = D·n0/(L·tanh(x/L)) to the front flux Jf = D·n0/(L·sinh(x/L)) is cosh(x/L). -/
theorem surface_to_front_flux_ratio_eq_cosh (x L D n0 Jf Js : ℝ) (hx : 0 < x) (hL : 0 < L) (hD : 0 < D) (hn0 : 0 < n0)
    (eJf : Jf = D * n0 / (L * sinh (x / L))) (eJs : Js = D * n0 / (L * tanh (x / L))) :
    Js / Jf = cosh (x / L) := by
  subst eJs eJf
  rw [Real.tanh_eq_sinh_div_cosh]
  field_simp

end OxygenAtomFluxAtTheSurface
